# Even Vacuum Moments of One Fermionic Mode Reduce to a Single Product

A single fermionic level starts empty and is acted on by a sequence of operators, each of which can remove or add a particle. To return to the empty state, the level must be filled, emptied, filled and emptied in turn, so only one history contributes to the amplitude. Wick's theorem writes the same amplitude as a Pfaffian, a signed sum over all pairings. How do the many pairings reduce to one history?

Let $a$ and $b$ be the annihilator and creator, with $a^2=b^2=0$ and $ab+ba=1$. The scalars form a commutative ring `R`, in physics usually $\mathbb C$, and the operators an algebra `𝒜` over it. Nothing requires $b$ to be the adjoint of $a$.

In Lean 4 with Mathlib:

```lean
import Mathlib

open Finset

namespace FermionModePfaffian

variable {R 𝒜 : Type*} [CommRing R] [Ring 𝒜] [Algebra R 𝒜]
```

The fields are $A_i=x_i a+y_i b$, with scalar coefficients and labels counted from zero. For a free level of energy $\varepsilon$ (with $\hbar=1$), the choice $b=a^\dagger$, $x_i=e^{-\mathrm{i}\varepsilon t_i}$ and $y_i=e^{\mathrm{i}\varepsilon t_i}$ gives $a+a^\dagger$ at time $t_i$, where the upright $\mathrm{i}$ is the imaginary unit.

```lean
/-- The field operator `A_i = x_i a + y_i b` of a single fermionic mode. -/
def fermi (a b : 𝒜) (x y : ℕ → R) (i : ℕ) : 𝒜 := x i • a + y i • b
```

An operator string is the product over a list of labels, in the order written; the empty string is $1$.

```lean
/-- The ordered product of the field operators whose labels are listed in `L`. -/
def fermiProd (a b : 𝒜) (x y : ℕ → R) (L : List ℕ) : 𝒜 :=
  (L.map (fermi a b x y)).prod
```

The contraction of $A_i$ with a field $A_j$ to its right is $x_iy_j$.

```lean
/-- The contraction `x_i y_j` of the field `A_i` with a field `A_j` to its right. -/
def contraction (x y : ℕ → R) (i j : ℕ) : R := x i * y j
```

For an antisymmetric matrix with entries $K_{ij}$ above the diagonal, expansion along the first row gives

$$\mathrm{Pf}(i,l_0,\dots,l_{m-1})=\sum_{j=0}^{m-1}(-1)^jK_{i l_j}\,\mathrm{Pf}(l_0,\dots,\widehat{l_j},\dots,l_{m-1}),$$

where the hat marks a removed label. The definition reads $K_{ij}$ only for $i$ standing before $j$, so `contraction` need not itself be antisymmetric. The argument `n` counts pairs.

```lean
/-- The Pfaffian on a list of `2n` labels, by expansion along the first row; `K i j` is the
entry of the antisymmetric matrix for `i` standing before `j` in the list. -/
def pfaffian (K : ℕ → ℕ → R) : ℕ → List ℕ → R
  | 0, _ => 1
  | _ + 1, [] => 0
  | n + 1, i :: L => ∑ j ∈ range L.length,
      (-1) ^ j * K i (L.getD j 0) * pfaffian K n (L.eraseIdx j)
```

## The last pair acts as a scalar

The vacuum expectation value is a linear functional $\omega$, physically $\omega(z)=\langle0|z|0\rangle$. The condition $\omega(za)=0$ says that $a$ annihilates the vacuum; $\omega(bz)=0$ is the corresponding statement for the bra. Using $b^2=0$ and $ab=1-ba$,

$$A_iA_j=x_iy_j+\bigl(x_ix_j\,a+(y_ix_j-x_iy_j)\,b\bigr)a.$$

Everything after the scalar ends in $a$, so $\omega(zA_iA_j)=x_iy_j\,\omega(z)$. In the proof, `key` is this normal ordering: `simp` expands the product and `module` collects the coefficients.

```lean
/-- Two fields at the right end of an operator string contribute their contraction as a
scalar factor to the vacuum expectation value. -/
theorem expect_mul_pair {a b : 𝒜} {ω : 𝒜 →ₗ[R] R} (hb : b * b = 0)
    (hab : a * b + b * a = 1) (hωa : ∀ z, ω (z * a) = 0) (x y : ℕ → R) (z : 𝒜) (i j : ℕ) :
    ω (z * (fermi a b x y i * fermi a b x y j)) = contraction x y i j * ω z := by
  have hab' : a * b = 1 - b * a := eq_sub_of_add_eq hab
  -- normal ordering: a scalar plus terms with `a` on the right
  have key : z * (fermi a b x y i * fermi a b x y j) = (x i * y j) • z
      + (z * ((x i * x j) • a + (y i * x j - x i * y j) • b)) * a := by
    simp only [fermi, mul_add, add_mul, smul_mul_assoc, mul_smul_comm, mul_assoc, hab', hb,
      mul_sub, mul_one, mul_zero, smul_zero]
    module
  rw [key, map_add, map_smul, hωa, smul_eq_mul, add_zero, contraction]
```

Setting $z=1$ and using the normalisation $\omega(1)=1$ gives $\omega(A_iA_j)=x_iy_j$.

```lean
/-- The two-point function of the fields is their contraction. -/
theorem two_point {a b : 𝒜} {ω : 𝒜 →ₗ[R] R} (hb : b * b = 0)
    (hab : a * b + b * a = 1) (h1 : ω 1 = 1) (hωa : ∀ z, ω (z * a) = 0)
    (x y : ℕ → R) (i j : ℕ) :
    ω (fermi a b x y i * fermi a b x y j) = contraction x y i j := by
  have h := expect_mul_pair hb hab hωa x y 1 i j
  rwa [one_mul, h1, mul_one] at h
```

To repeat the step, split off the last two fields: $A_0\cdots A_{m+1}=(A_0\cdots A_{m-1})(A_mA_{m+1})$.

```lean
/-- A string of `m + 2` consecutive fields is the string of the first `m` times the last two. -/
theorem fermiProd_range_add_two (a b : 𝒜) (x y : ℕ → R) (m : ℕ) :
    fermiProd a b x y (List.range (m + 2)) = fermiProd a b x y (List.range m)
      * (fermi a b x y m * fermi a b x y (m + 1)) := by
  rw [show m + 2 = (m + 1) + 1 from rfl, List.range_succ, List.range_succ]
  simp [fermiProd]
```

Each added pair multiplies the moment by $x_{2n}y_{2n+1}$. Induction from $\omega(1)=1$ therefore yields

$$\omega(A_0\cdots A_{2n-1})=\prod_{k=0}^{n-1}x_{2k}y_{2k+1}.$$

Neither $a^2=0$ nor $\omega(bz)=0$ appears among the hypotheses.

```lean
/-- The vacuum expectation value of `2n` fields of one fermionic mode is the single product
`x_0 y_1 x_2 y_3 ⋯ x_(2n-2) y_(2n-1)`, with labels counted from zero. -/
theorem even_moment {a b : 𝒜} {ω : 𝒜 →ₗ[R] R} (hb : b * b = 0)
    (hab : a * b + b * a = 1) (h1 : ω 1 = 1) (hωa : ∀ z, ω (z * a) = 0)
    (x y : ℕ → R) (n : ℕ) :
    ω (fermiProd a b x y (List.range (2 * n))) = ∏ k ∈ range n, x (2 * k) * y (2 * k + 1) := by
  induction n with
  | zero => simp [fermiProd, h1]
  | succ n ih =>
    rw [show 2 * (n + 1) = 2 * n + 2 by ring, fermiProd_range_add_two,
      expect_mul_pair hb hab hωa, ih, Finset.prod_range_succ, contraction]
    ring
```

With an odd number of fields, the same reduction ends at $\omega(A_0)=x_0\omega(a)+y_0\omega(b)=0$, where the bra condition is used.

```lean
/-- The vacuum expectation value of an odd number of fields vanishes. -/
theorem odd_moment {a b : 𝒜} {ω : 𝒜 →ₗ[R] R} (hb : b * b = 0)
    (hab : a * b + b * a = 1) (hωa : ∀ z, ω (z * a) = 0) (hωb : ∀ z, ω (b * z) = 0)
    (x y : ℕ → R) (n : ℕ) :
    ω (fermiProd a b x y (List.range (2 * n + 1))) = 0 := by
  induction n with
  | zero =>
    have ha1 : ω a = 0 := by simpa using hωa 1
    have hb1 : ω b = 0 := by simpa using hωb 1
    simp [fermiProd, fermi, ha1, hb1]
  | succ n ih =>
    rw [show 2 * (n + 1) + 1 = (2 * n + 1) + 2 by ring, fermiProd_range_add_two,
      expect_mul_pair hb hab hωa, ih, mul_zero]
```

## Wick's theorem from the left end

Since $a^2=0$, we have $aA_i=y_i-A_ia$. Carrying $a$ through a string $P_L=A_{l_0}\cdots A_{l_{m-1}}$ changes the sign at each field passed:

$$aP_L=\sum_{j=0}^{m-1}(-1)^jy_{l_j}P_{L\setminus j}+(-1)^mP_La,$$

where $L\setminus j$ is $L$ without its entry at position $j$. The proof is by induction on the list: `hc` is the one-field relation, and `hsum` shifts the positions and signs when a field is put in front.

```lean
/-- Moving the annihilator `a` through a string of fields gives an alternating sum of strings with
one field removed, each weighted by the coefficient `y` of the removed field, plus `(-1) ^ L.length`
times the full string with `a` on its right. -/
theorem annihilator_mul_fermiProd {a b : 𝒜} (ha : a * a = 0) (hab : a * b + b * a = 1)
    (x y : ℕ → R) (L : List ℕ) :
    a * fermiProd a b x y L =
      ∑ j ∈ range L.length, ((-1) ^ j * y (L.getD j 0)) • fermiProd a b x y (L.eraseIdx j)
        + (-1 : R) ^ L.length • (fermiProd a b x y L * a) := by
  have hab' : a * b = 1 - b * a := eq_sub_of_add_eq hab
  have hP : ∀ k M, fermiProd a b x y (k :: M) = fermi a b x y k * fermiProd a b x y M := by
    intro k M
    simp [fermiProd]
  induction L with
  | nil => simp [fermiProd]
  | cons i L ih =>
    -- the anticommutator of `a` with one field is a scalar
    have hc : a * fermi a b x y i = y i • (1 : 𝒜) - fermi a b x y i * a := by
      simp only [fermi, mul_add, add_mul, mul_smul_comm, smul_mul_assoc, ha, hab']
      module
    have hmove : a * (fermi a b x y i * fermiProd a b x y L) =
        y i • fermiProd a b x y L - fermi a b x y i * (a * fermiProd a b x y L) := by
      rw [← mul_assoc, hc, sub_mul, smul_mul_assoc, one_mul, mul_assoc]
    have hsum : ∑ j ∈ range L.length, ((-1) ^ (j + 1) * y ((i :: L).getD (j + 1) 0)) •
          fermiProd a b x y ((i :: L).eraseIdx (j + 1)) =
        -(fermi a b x y i * ∑ j ∈ range L.length,
          ((-1) ^ j * y (L.getD j 0)) • fermiProd a b x y (L.eraseIdx j)) := by
      rw [Finset.mul_sum, ← Finset.sum_neg_distrib]
      refine Finset.sum_congr rfl fun j _ => ?_
      rw [List.getD_cons_succ, List.eraseIdx_cons_succ, hP, mul_smul_comm]
      module
    rw [hP i L, hmove, ih, List.length_cons, Finset.sum_range_succ', hsum, mul_add,
      mul_smul_comm, List.getD_cons_zero, List.eraseIdx_cons_zero,
      mul_assoc (fermi a b x y i)]
    module
```

In $\omega(A_iP_L)$ the $b$ part of $A_i$ vanishes against the bra, and the final term above vanishes against the ket. What remains is

$$\omega(A_iP_L)=\sum_j(-1)^jx_iy_{l_j}\,\omega(P_{L\setminus j}),$$

which is the Pfaffian recursion. The theorem holds for any list of $2n$ labels, in any order and with repetitions. It is Wick's theorem for vacuum expectation values of a single mode, not the operator expansion into normal-ordered terms.

```lean
/-- Wick's theorem for one fermionic mode: the vacuum expectation value of any string of `2n`
fields is the Pfaffian of their contractions. -/
theorem wick_pfaffian {a b : 𝒜} {ω : 𝒜 →ₗ[R] R} (ha : a * a = 0)
    (hab : a * b + b * a = 1) (h1 : ω 1 = 1) (hωa : ∀ z, ω (z * a) = 0)
    (hωb : ∀ z, ω (b * z) = 0) (x y : ℕ → R) (n : ℕ) (L : List ℕ) (hL : L.length = 2 * n) :
    ω (fermiProd a b x y L) = pfaffian (contraction x y) n L := by
  induction n generalizing L with
  | zero =>
    obtain rfl : L = [] := List.length_eq_zero_iff.mp (by omega)
    simp [fermiProd, pfaffian, h1]
  | succ n ih =>
    cases L with
    | nil => simp at hL
    | cons i L =>
      simp only [List.length_cons] at hL
      -- only the annihilator part of the first field survives
      have hsplit : fermiProd a b x y (i :: L) =
          x i • (a * fermiProd a b x y L) + b * (y i • fermiProd a b x y L) := by
        simp [fermiProd, fermi, add_mul]
      rw [hsplit, map_add, hωb, add_zero, map_smul, annihilator_mul_fermiProd ha hab,
        map_add, map_smul, hωa, smul_zero, add_zero, map_sum, smul_eq_mul, Finset.mul_sum,
        pfaffian]
      refine Finset.sum_congr rfl fun j hj => ?_
      have hlen : (L.eraseIdx j).length = 2 * n := by
        rw [List.length_eraseIdx_of_lt (Finset.mem_range.mp hj)]
        omega
      rw [map_smul, smul_eq_mul, ih (L.eraseIdx j) hlen]
      simp only [contraction]
      ring
```

## The pairings cancel

A concrete model turns the two evaluations into an identity about scalars alone. Take $2\times2$ matrices with the first basis vector as the empty state, and let $\omega$ read off the upper left entry.

```lean
/-- The upper left entry of a two-by-two matrix, as a linear functional. -/
def vacuumEntry (R : Type*) [CommRing R] : Matrix (Fin 2) (Fin 2) R →ₗ[R] R where
  toFun M := M 0 0
  map_add' _ _ := rfl
  map_smul' _ _ := rfl
```

The lowering and raising matrices satisfy every relation used above, over any commutative ring; the proof checks them entry by entry.

```lean
/-- The two-by-two lowering and raising matrices, with the upper left entry as expectation
value, satisfy all the relations of a fermionic mode and its vacuum. -/
theorem mode_witness (R : Type*) [CommRing R] :
    let a : Matrix (Fin 2) (Fin 2) R := !![0, 1; 0, 0]
    let b : Matrix (Fin 2) (Fin 2) R := !![0, 0; 1, 0]
    a * a = 0 ∧ b * b = 0 ∧ a * b + b * a = 1 ∧ vacuumEntry R 1 = 1 ∧
      (∀ z, vacuumEntry R (z * a) = 0) ∧ (∀ z, vacuumEntry R (b * z) = 0) := by
  intro a b
  refine ⟨?_, ?_, ?_, ?_, fun z => ?_, fun z => ?_⟩
  · ext i j; fin_cases i <;> fin_cases j <;> simp [a, Matrix.mul_apply, Fin.sum_univ_succ]
  · ext i j; fin_cases i <;> fin_cases j <;> simp [b, Matrix.mul_apply, Fin.sum_univ_succ]
  · ext i j; fin_cases i <;> fin_cases j <;> simp [a, b]
  · change (1 : Matrix (Fin 2) (Fin 2) R) 0 0 = 1
    simp
  · change (z * a) 0 0 = 0
    rw [Matrix.mul_apply]
    simp [a, Fin.sum_univ_succ]
  · change (b * z) 0 0 = 0
    rw [Matrix.mul_apply]
    simp [b, Fin.sum_univ_succ]
```

Evaluating one moment of this model by `wick_pfaffian` and by `even_moment` equates the Pfaffian with the product. The first case with a cancellation is $n=2$:

$$x_0y_1x_2y_3-x_0y_2x_1y_3+x_0y_3x_1y_2=x_0y_1x_2y_3.$$

The last two pairings cancel, leaving the single history. For simulations of non-interacting fermions, this gives an exact test case for a Pfaffian routine, restricted to the contractions of one mode.

```lean
/-- The Pfaffian with entries `x_i y_j` above the diagonal equals the single product
`x_0 y_1 x_2 y_3 ⋯ x_(2n-2) y_(2n-1)`. -/
theorem pfaffian_contraction (x y : ℕ → R) (n : ℕ) :
    pfaffian (contraction x y) n (List.range (2 * n)) =
      ∏ k ∈ range n, x (2 * k) * y (2 * k + 1) := by
  -- evaluate the same moment of the matrix model in two ways
  obtain ⟨ha, hb, hab, h1, hωa, hωb⟩ := mode_witness R
  rw [← wick_pfaffian ha hab h1 hωa hωb x y n (List.range (2 * n)) List.length_range]
  exact even_moment hb hab h1 hωa x y n

end FermionModePfaffian
```

```lean
#print axioms FermionModePfaffian.two_point
#print axioms FermionModePfaffian.even_moment
#print axioms FermionModePfaffian.odd_moment
#print axioms FermionModePfaffian.pfaffian_contraction
```

```
'FermionModePfaffian.two_point' depends on axioms: [propext, Quot.sound]
'FermionModePfaffian.even_moment' depends on axioms: [propext, Classical.choice, Quot.sound]
'FermionModePfaffian.odd_moment' depends on axioms: [propext, Quot.sound]
'FermionModePfaffian.pfaffian_contraction' depends on axioms: [propext, Classical.choice, Quot.sound]
```
